import Mathlib

/-!
# Two derivatives for the centre of the coherent image of an opaque line

An infinitely long opaque line on a thin mask, of width w at wafer scale, is lit by a coherent axial plane wave of vacuum wavelength λ. It is imaged with numerical aperture NA through a uniform pupil; imaging is scalar, without aberration or defocus. The symbol u = π·NA·w/λ is the dimensionless line width. The symbol t = π·f·w is the dimensionless spatial frequency, with f in cycles per unit length, so t = u at the pupil edge. The line's spectrum divided by w is sin t / t.

Relative to the clear field, the image amplitude at the line centre is 1 − (2/π)∫₀ᵘ (sin t / t) dt. The amplitude's second derivative with respect to ξ = 2π·NA·x/λ, where x is the distance from the centre, is (2/π)(sin u − u cos u)/u² at ξ = 0. These optical formulas are taken as given.
-/

open Real

namespace TwoDerivativesForTheCentreOf

/-- For t > 0, the derivative of the normalized line spectrum sin t / t with respect to t is (t cos t − sin t)/t². -/
theorem deriv_normalized_line_spectrum (t : ℝ) (ht : 0 < t) :
    deriv (fun t ↦ sin t / t) t = (t * cos t - sin t) / t ^ 2 := by
  have hder : HasDerivAt (fun t ↦ sin t / t) _ t :=
    (hasDerivAt_id' _).sin.fun_div (hasDerivAt_id' _) (by positivity)
  rw [hder.deriv]
  ring

/-- For u > 0, the expression sin u − u cos u, the numerator in the curvature of the image amplitude at the line centre, has derivative u sin u with respect to u. -/
theorem deriv_centre_curvature_numerator (u : ℝ) (hu : 0 < u) :
    deriv (fun u ↦ sin u - u * cos u) u = u * sin u := by
  have hder : HasDerivAt (fun u ↦ sin u - u * cos u) _ u :=
    (hasDerivAt_id' _).sin.fun_sub ((hasDerivAt_id' _).fun_mul (hasDerivAt_id' _).cos)
  rw [hder.deriv]
  ring

end TwoDerivativesForTheCentreOf
